import Mathlib

/-!
# Interpoly field and threshold rise in a floating-gate cell

A floating gate lies between a control gate and a grounded channel. During programming, the control gate is held at the constant voltage U, and electrons stored on the floating gate raise the threshold voltage by w above that of the neutral cell. The fields are uniform and count positive from control gate towards channel. Parasitic flux, work-function differences and the voltage drop in the semiconductor are neglected.

The tunnel dielectric (floating gate to channel) has thickness s_t, and the interpoly dielectric (control gate to floating gate) has thickness s_i. The ratio b is permittivity times area of the tunnel dielectric, divided by permittivity times area of the interpoly dielectric. Fm is the largest allowed interpoly field, and Ft is the tunnel field at which the programming pulse ends.
-/

open Real

namespace InterpolyFieldAndThresholdRiseIn

/-- At fixed control-gate voltage U, the derivative of the interpoly field with respect to the threshold rise w is s_t / (s_i (s_t + b s_i)). -/
theorem deriv_interpoly_field_wrt_threshold_rise (b s_t s_i U w : ℝ) (hb : 0 < b) (hs_t : 0 < s_t) (hs_i : 0 < s_i) (hU : 0 < U)
    (hw : 0 < w) :
    deriv (fun w ↦ (b * U + s_t * w / s_i) / (s_t + b * s_i)) w = s_t / (s_i * (s_t + b * s_i)) := by
  have hder : HasDerivAt (fun w ↦ (b * U + s_t * w / s_i) / (s_t + b * s_i)) _ w :=
    ((((hasDerivAt_id' _).const_mul s_t).div_const s_i).const_add (b * U)).div_const (s_t + b * s_i)
  rw [hder.deriv]
  field_simp

/-- For a pulse ending at tunnel field Ft, the threshold rise when the interpoly field is Fm at the start, with a neutral floating gate, is 1 + s_t / (b s_i) times the rise when that field is Fm at the end. -/
theorem threshold_rise_field_limit_at_start_vs_end (b s_t s_i Fm Ft : ℝ) (hb : 0 < b) (hs_t : 0 < s_t) (hs_i : 0 < s_i) (hFm : 0 < Fm)
    (hFt : 0 < Ft) :
    Fm * (s_i + s_t / b) - Ft * (s_t + b * s_i) = s_i * (Fm - b * Ft) * (1 + s_t / (b * s_i)) := by
  field_simp
  ring

end InterpolyFieldAndThresholdRiseIn
